import Mathlib

/-!
# Two-slit interference of a particle beam with finite source width and speed spread

Particles travel freely and paraxially from an incoherent source slit of width ww, over a distance L0, to a thin mask with two line slits at ±d/2, then over a distance L to a detector. The transverse coordinates are ss (source), xi (mask) and x (detector), with ss = ww·y/2 and y uniform on [−1, 1]. For wave number k, a transverse displacement Δ over a distance z contributes the phase kΔ²/(2z).

Speeds are Gaussian and mutually incoherent; ee is their standard deviation divided by the central speed, and lam is the de Broglie wavelength at that speed. The real fringe order n is x divided by the period lam·L/d. If q is the phase difference between the slits at the central speed, averaging over the full Gaussian damps the interference term by g(q) = exp(−ee²q²/2). Where x or n appears, it is assumed positive.
-/

open Real

namespace TwoSlitInterferenceOfAParticle

/-- The paraxial phase from source point ss through mask point xi to detector point x is the sum of a term independent of xi, the quadratic term (k·xi²/2)(1/L0 + 1/L) and the linear term −k·xi·(x/L + ss/L0). -/
theorem path_phase_expanded_in_mask_coordinate (x k L L0 ss xi : ℝ) (hx : 0 < x) (hk : 0 < k) (hL : 0 < L) (hL0 : 0 < L0) :
    k / 2 * ((xi - ss) ^ 2 / L0 + (x - xi) ^ 2 / L) = k / 2 * (ss ^ 2 / L0 + x ^ 2 / L) + k * xi ^ 2 / 2 * (1 / L0 + 1 / L) - k * xi * (x / L + ss / L0) := by
  ring

/-- The paraxial phase of the path through the slit at −d/2 minus that of the path through the slit at +d/2 equals k·d·(x/L + ss/L0). -/
theorem phase_difference_between_slits (x k L L0 d ss : ℝ) (hx : 0 < x) (hk : 0 < k) (hL : 0 < L) (hL0 : 0 < L0) (hd : 0 < d) :
    k / 2 * (((-d) / 2 - ss) ^ 2 / L0 + (x + d / 2) ^ 2 / L) - k / 2 * ((d / 2 - ss) ^ 2 / L0 + (x - d / 2) ^ 2 / L) = k * d * (x / L + ss / L0) := by
  ring

/-- With k = 2π/lam, x = n·lam·L/d and ss = ww·y/2, the phase difference between the slits equals 2πn + βy, where β = π·ww·d/(lam·L0). -/
theorem phase_difference_in_terms_of_fringe_order (L L0 d n lam ww y : ℝ) (hL : 0 < L) (hL0 : 0 < L0) (hd : 0 < d) (hn : 0 < n)
    (hlam : 0 < lam) (hww : 0 < ww) :
    2 * π / lam * d * (n * lam * L / d / L + ww * y / 2 / L0) = 2 * π * n + π * ww * d / (lam * L0) * y := by
  field_simp

/-- At the phase difference q = 2πn, the damping factor g(q) from the speed spread equals exp(−2π²n²ee²). -/
theorem speed_damping_factor_at_fringe_order (ee n : ℝ) (hee : 0 < ee) (hn : 0 < n) :
    exp ((-(2 * π * n * ee) ^ 2) / 2) = exp ((-2) * π ^ 2 * n ^ 2 * ee ^ 2) := by
  ring

/-- The derivative of the damping factor g(q) = exp(−ee²q²/2) with respect to q, taken at q = 1/ee, equals −ee·exp(−1/2). -/
theorem slope_of_damping_factor_at_inverse_speed_spread (ee : ℝ) (hee : 0 < ee) :
    deriv (fun q ↦ exp ((-ee ^ 2) * q ^ 2 / 2)) (1 / ee) = (-ee) * exp ((-1) / 2) := by
  have hder : HasDerivAt (fun q ↦ exp ((-ee ^ 2) * q ^ 2 / 2)) _ (1 / ee) :=
    ((((hasDerivAt_id' _).fun_pow 2).const_mul (-ee ^ 2)).div_const 2).exp
  rw [hder.deriv]
  grind

end TwoSlitInterferenceOfAParticle
